import Mathlib

/-!
# Ion energy loss and etch stop in a fluorocarbon film

Ions enter a fluorocarbon film on a dielectric substrate at normal incidence and travel straight down. In the film their energy E falls continuously with depth according to dE/dz = −k·√E, with k > 0, until they come to rest. An ion removes substrate atoms only if it reaches the substrate with more than a threshold energy.

The symbols are:
• en: the energy with which an ion enters the film; in `added_energy_sub_lost_energy` also the energy with which a faster ion is to reach the substrate
• th: the threshold energy
• k: the coefficient in the law of energy loss
• z: the depth below the film surface; in `added_energy_sub_lost_energy` the thickness of the whole film
-/

open Real

namespace IonEnergyLossAndEtchStop

/-- The derivative of (√en − k·z/2)² with respect to the depth z is −k·(√en − k·z/2). Up to the depth where the ion comes to rest, the squared expression is its energy E and the derivative equals −k·√E. -/
theorem deriv_energy_depth (en k z : ℝ) (hen : 0 < en) (hk : 0 < k) (hz : 0 < z) :
    deriv (fun z ↦ (√en - k * z / 2) ^ 2) z = (-k) * (√en - k * z / 2) := by
  have hder : HasDerivAt (fun z ↦ (√en - k * z / 2) ^ 2) _ z :=
    ((((hasDerivAt_id' _).const_mul k).div_const 2).const_sub (√en)).fun_pow 2
  rw [hder.deriv]
  ring

/-- For ions that enter with an energy en above the threshold th, etching stops at the film thickness 2(√en − √th)/k. The derivative of this thickness with respect to en is 1/(k·√en). -/
theorem deriv_etch_stop_thickness_incident_energy (en th k : ℝ) (hen : 0 < en) (hth : 0 < th) (hk : 0 < k) :
    deriv (fun en ↦ 2 * (√en - √th) / k) en = 1 / (k * √en) := by
  have hder : HasDerivAt (fun en ↦ 2 * (√en - √th) / k) _ en :=
    ((((hasDerivAt_id' _).sqrt (by positivity)).sub_const (√th)).const_mul 2).div_const k
  rw [hder.deriv]
  ring

/-- To reach the substrate with energy en behind a film of thickness z, an ion must enter with the energy (√en + k·z/2)², which is more than en. The added energy exceeds the energy that an ion entering with en loses in the same film by k²z²/2, provided that this second ion gets through the film. -/
theorem added_energy_sub_lost_energy (en k z : ℝ) (hen : 0 < en) (hk : 0 < k) (hz : 0 < z) :
    (√en + k * z / 2) ^ 2 - en - (en - (√en - k * z / 2) ^ 2) = k ^ 2 * z ^ 2 / 2 := by
  grind

end IonEnergyLossAndEtchStop
